import Mathlib

/-!
# Aluminium chloride carry-over in a chlorine line: concentration profile, wall conductance and calibration

Chlorine flows steadily at volume flow Qs through an aluminium tube of inner perimeter Ps. The wall releases ks·(cs − c) chloride molecules per area and time: ks is the transfer coefficient, cs the equilibrium concentration, both constant, and c the local vapour concentration, uniform over the cross-section. Without axial diffusion, Qs·dc/dzs = ks·Ps·(cs − c), with zs the distance from the inlet. prof is c for metal-free entering gas, prof0 for inlet concentration c0s. Gs is the wall conductance, ks·Ps times tube length; xs = Gs/Qs; Jm is the outlet delivery in molecules per time for a metal-free inlet. For two flows in ratio 2, us is Gs divided by the higher flow, and the delivery ratio, higher flow over lower, is 2/(1 + exp(−us)). la and lb are calibration factors multiplying the recorded deliveries and flows, respectively.
-/

open Real

namespace AluminiumChlorideCarryOverInA

/-- The concentration profile prof = cs·(1 − exp(−ks·Ps·zs/Qs)) satisfies the steady balance: Qs times its derivative with respect to zs equals the wall release per unit length, ks·Ps·(cs − prof). -/
theorem clean_inlet_profile_satisfies_balance (zs ks Ps Qs cs prof : ℝ) (hzs : 0 < zs) (hks : 0 < ks) (hPs : 0 < Ps) (hQs : 0 < Qs)
    (hcs : 0 < cs) (eprof : prof = cs * (1 - exp ((-ks) * Ps * zs / Qs))) :
    Qs * deriv (fun zs ↦ cs * (1 - exp ((-ks) * Ps * zs / Qs))) zs = ks * Ps * (cs - prof) := by
  subst eprof
  have hder : HasDerivAt (fun zs ↦ cs * (1 - exp ((-ks) * Ps * zs / Qs))) _ zs :=
    ((((hasDerivAt_id' _).const_mul ((-ks) * Ps)).div_const Qs).exp.const_sub 1).const_mul cs
  rw [hder.deriv]
  field_simp
  ring

/-- For the delivery ratio r = 2/(1 + exp(−us)) with us > 0, the logarithmic sensitivity us·d(ln r)/dus equals us/(exp(us) + 1). -/
theorem log_sensitivity_of_delivery_ratio (us : ℝ) (hus : 0 < us) :
    us * deriv (fun us ↦ log (2 / (1 + exp (-us)))) us = us / (exp us + 1) := by
  have hder : HasDerivAt (fun us ↦ log (2 / (1 + exp (-us)))) _ us :=
    ((hasDerivAt_const _ 2).fun_div ((hasDerivAt_id' _).fun_neg.exp.const_add 1) (by positivity)).log (by positivity)
  rw [hder.deriv]
  simp only [Real.exp_add, Real.exp_sub, Real.exp_neg]
  field_simp
  ring

/-- For us > 0, the reciprocal (exp(us) + 1)/us of the delivery ratio's logarithmic sensitivity has the derivative (exp(us)·(us − 1) − 1)/us² with respect to us. -/
theorem derivative_of_reciprocal_ratio_sensitivity (us : ℝ) (hus : 0 < us) :
    deriv (fun us ↦ (exp us + 1) / us) us = (exp us * (us - 1) - 1) / us ^ 2 := by
  have hder : HasDerivAt (fun us ↦ (exp us + 1) / us) _ us :=
    ((hasDerivAt_id' _).exp.add_const 1).fun_div (hasDerivAt_id' _) (by positivity)
  rw [hder.deriv]
  ring

/-- Multiplying the flow Qs and the wall conductance Gs by lb, and the equilibrium concentration cs by la/lb, multiplies the delivery Jm = Qs·cs·(1 − exp(−Gs/Qs)) by la. -/
theorem delivery_scales_under_calibration_factors (Qs cs Gs la lb Jm : ℝ) (hQs : 0 < Qs) (hcs : 0 < cs) (hGs : 0 < Gs) (hla : 0 < la)
    (hlb : 0 < lb) (eJm : Jm = Qs * cs * (1 - exp ((-Gs) / Qs))) :
    lb * Qs * (la * cs / lb) * (1 - exp ((-(lb * Gs)) / (lb * Qs))) = la * Jm := by
  subst eJm
  field_simp

/-- The concentration profile prof0 = cs − (cs − c0s)·exp(−ks·Ps·zs/Qs) satisfies the steady balance: Qs times its derivative with respect to zs equals ks·Ps·(cs − prof0). -/
theorem contaminated_inlet_profile_satisfies_balance (zs ks Ps Qs cs c0s prof0 : ℝ) (hzs : 0 < zs) (hks : 0 < ks) (hPs : 0 < Ps)
    (hQs : 0 < Qs) (hcs : 0 < cs) (hc0s : 0 < c0s)
    (eprof0 : prof0 = cs - (cs - c0s) * exp ((-ks) * Ps * zs / Qs)) :
    Qs * deriv (fun zs ↦ cs - (cs - c0s) * exp ((-ks) * Ps * zs / Qs)) zs = ks * Ps * (cs - prof0) := by
  subst eprof0
  have hder : HasDerivAt (fun zs ↦ cs - (cs - c0s) * exp ((-ks) * Ps * zs / Qs)) _ zs :=
    ((((hasDerivAt_id' _).const_mul ((-ks) * Ps)).div_const Qs).exp.const_mul (cs - c0s)).const_sub cs
  rw [hder.deriv]
  field_simp
  ring

/-- The outlet concentration cs − (cs − c0s)·exp(−xs) for inlet concentration c0s equals the value for a metal-free inlet, cs·(1 − exp(−xs)), times the factor 1 + (c0s/cs)/(exp(xs) − 1). -/
theorem contaminated_inlet_outlet_concentration_factorises (cs xs c0s : ℝ) (hcs : 0 < cs) (hxs : 0 < xs) (hc0s : 0 < c0s) (hne : exp xs - 1 ≠ 0) :
    cs - (cs - c0s) * exp (-xs) = cs * (1 - exp (-xs)) * (1 + c0s / cs / (exp xs - 1)) := by
  simp only [Real.exp_add, Real.exp_sub, Real.exp_neg]
  field_simp
  ring

end AluminiumChlorideCarryOverInA
